import Mathlib

/-!
# Ferrous-to-ferric ratio in iron-catalysed peroxide decomposition with HO₂ self-reaction

Iron decomposes hydrogen peroxide by the Barb chain: five irreversible mass-action steps with rate constants k₁ (Fe³⁺ + H₂O₂), k₂ (Fe²⁺ + H₂O₂), k₃ (OH + H₂O₂), k₄ (Fe³⁺ + HO₂) and k₅ (Fe²⁺ + HO₂). Temperature and pH are fixed, Fe³⁺ means free ferric ion, and Fe²⁺, OH and HO₂ are quasi-steady. These steps alone give [Fe²⁺]/[Fe³⁺] = ρ = √(k₁k₄/(k₂k₅)) and [HO₂] = w₀ = [H₂O₂]·√(k₁k₂/(k₄k₅)).

The symbol nv is the five-step chain length ν = √(k₂k₄/(k₁k₅)), the number of propagation cycles per initiation. With the sixth step 2 HO₂ → H₂O₂ + O₂ added, sv is the relative radical concentration s = [HO₂]/w₀. The quasi-steady balances then give [Fe²⁺]/[Fe³⁺] = gρ with g = (1 + νs)/(ν + s). The theorems take this expression for g as given.
-/

open Real

namespace FerrousToFerricRatioInIron

/-- For ν > 0 and s > 0, the factor g = (1 + νs)/(ν + s), by which the HO₂ self-reaction multiplies the ratio of ferrous to free ferric iron, satisfies 1 − g = (ν − 1)(1 − s)/(ν + s). -/
theorem one_sub_ferrous_ratio_factor_eq (nv sv : ℝ) (hnv : 0 < nv) (hsv : 0 < sv) :
    1 - (1 + nv * sv) / (nv + sv) = (nv - 1) * (1 - sv) / (nv + sv) := by
  field_simp
  ring

/-- For ν > 0 and s > 0, the derivative of the factor g = (1 + νs)/(ν + s) with respect to the relative HO₂ concentration s, at fixed ν, is (ν² − 1)/(ν + s)². -/
theorem deriv_ferrous_ratio_factor_wrt_relative_radical_concentration (nv sv : ℝ) (hnv : 0 < nv) (hsv : 0 < sv) :
    deriv (fun sv ↦ (1 + nv * sv) / (nv + sv)) sv = (nv ^ 2 - 1) / (nv + sv) ^ 2 := by
  have hder : HasDerivAt (fun sv ↦ (1 + nv * sv) / (nv + sv)) _ sv :=
    (((hasDerivAt_id' _).const_mul nv).const_add 1).fun_div ((hasDerivAt_id' _).const_add nv) (by positivity)
  rw [hder.deriv]
  ring

end FerrousToFerricRatioInIron
